import Mathlib

/-!
# Two-plane model of depletion in a polysilicon capacitor electrode

A capacitor has a polysilicon electrode (permittivity es, donor density n), a dielectric (capacitance per area ci) and a metallic counter electrode. The polysilicon is at voltage v, counted from flat band. The donors of two slabs of thickness d next to the dielectric are gathered in planes at depths d/2 and 3d/2. These carry positive charges per area s1 and s2, each at most sg = q·n·d, with q the elementary charge. The remaining polysilicon is neutral, and the energy is purely electrostatic. Ω denotes field energy minus source work, per area. The inverse capacitances per area between the counter electrode and planes 1 and 2 are k1 and k2. The planes are successively emptied of electrons at the corner voltages v1s and v2s. For comparison, uniform doping in the full-depletion approximation gives the voltage Q/ci + Q²/(2·q·n·es) at charge per area Q.
-/

open Real

namespace TwoPlaneModelOfDepletionIn

/-- The derivative of the two-plane energy Ω with respect to the charge s1 on the first plane is (s1 + s2)·k1 − v, where k1 = 1/ci + d/(2·es). -/
theorem energy_derivative_in_first_plane_charge (ci es d s1 s2 v k1 : ℝ) (hci : 0 < ci) (hes : 0 < es) (hd : 0 < d) (hs1 : 0 < s1)
    (hs2 : 0 < s2) (hv : 0 < v) (ek1 : k1 = 1 / ci + d / (2 * es)) :
    deriv (fun s1 ↦ (s1 + s2) ^ 2 / (2 * ci) + (s1 + s2) ^ 2 * d / (4 * es) + s2 ^ 2 * d / (2 * es) - v * (s1 + s2)) s1 = (s1 + s2) * k1 - v := by
  subst ek1
  have hder : HasDerivAt (fun s1 ↦ (s1 + s2) ^ 2 / (2 * ci) + (s1 + s2) ^ 2 * d / (4 * es) + s2 ^ 2 * d / (2 * es) - v * (s1 + s2)) _ s1 :=
    ((((((hasDerivAt_id' _).add_const s2).fun_pow 2).div_const (2 * ci)).fun_add (((((hasDerivAt_id' _).add_const s2).fun_pow 2).mul_const d).div_const (4 * es))).add_const (s2 ^ 2 * d / (2 * es))).fun_sub (((hasDerivAt_id' _).add_const s2).const_mul v)
  rw [hder.deriv]
  ring

/-- The derivative of the two-plane energy Ω with respect to the charge s2 on the second plane is s1·k1 + s2·k2 − v, where k1 = 1/ci + d/(2·es) and k2 = 1/ci + 3·d/(2·es). -/
theorem energy_derivative_in_second_plane_charge (ci es d s1 s2 v k1 k2 : ℝ) (hci : 0 < ci) (hes : 0 < es) (hd : 0 < d) (hs1 : 0 < s1)
    (hs2 : 0 < s2) (hv : 0 < v) (ek1 : k1 = 1 / ci + d / (2 * es))
    (ek2 : k2 = 1 / ci + 3 * d / (2 * es)) :
    deriv (fun s2 ↦ (s1 + s2) ^ 2 / (2 * ci) + (s1 + s2) ^ 2 * d / (4 * es) + s2 ^ 2 * d / (2 * es) - v * (s1 + s2)) s2 = s1 * k1 + s2 * k2 - v := by
  subst ek2 ek1
  have hder : HasDerivAt (fun s2 ↦ (s1 + s2) ^ 2 / (2 * ci) + (s1 + s2) ^ 2 * d / (4 * es) + s2 ^ 2 * d / (2 * es) - v * (s1 + s2)) _ s2 :=
    ((((((hasDerivAt_id' _).const_add s1).fun_pow 2).div_const (2 * ci)).fun_add (((((hasDerivAt_id' _).const_add s1).fun_pow 2).mul_const d).div_const (4 * es))).fun_add ((((hasDerivAt_id' _).fun_pow 2).mul_const d).div_const (2 * es))).fun_sub (((hasDerivAt_id' _).const_add s1).const_mul v)
  rw [hder.deriv]
  ring

/-- The voltage sg·k1, belonging to the full charge sg on the first plane, equals the first corner voltage v1s = sg/ci + sg·d/(2·es). -/
theorem first_corner_voltage (ci es q n d k1 sg v1s : ℝ) (hci : 0 < ci) (hes : 0 < es) (hq : 0 < q) (hn : 0 < n)
    (hd : 0 < d) (ek1 : k1 = 1 / ci + d / (2 * es)) (esg : sg = q * n * d)
    (ev1s : v1s = sg / ci + sg * d / (2 * es)) :
    sg * k1 = v1s := by
  subst ev1s esg ek1
  ring

/-- The voltage steps sg·k1 and sg·k2 for fully charging the first and then the second plane add up to the second corner voltage v2s = 2·sg/ci + 2·sg·d/es. -/
theorem second_corner_voltage (ci es q n d k1 k2 sg v2s : ℝ) (hci : 0 < ci) (hes : 0 < es) (hq : 0 < q) (hn : 0 < n)
    (hd : 0 < d) (ek1 : k1 = 1 / ci + d / (2 * es)) (ek2 : k2 = 1 / ci + 3 * d / (2 * es))
    (esg : sg = q * n * d) (ev2s : v2s = 2 * sg / ci + 2 * sg * d / es) :
    sg * k1 + sg * k2 = v2s := by
  subst ev2s esg ek2 ek1
  ring

/-- At total charge per area sg/2, with the first plane half charged, the two-plane voltage sg·k1/2 exceeds the voltage for uniform doping at the same charge by sg·d/(8·es). -/
theorem voltage_excess_at_half_charged_first_plane (ci es q n d k1 sg : ℝ) (hci : 0 < ci) (hes : 0 < es) (hq : 0 < q) (hn : 0 < n)
    (hd : 0 < d) (ek1 : k1 = 1 / ci + d / (2 * es)) (esg : sg = q * n * d) :
    sg * k1 / 2 - (sg / 2 / ci + (sg / 2) ^ 2 / (2 * q * n * es)) = sg * d / (8 * es) := by
  subst esg ek1
  field_simp
  ring

/-- At total charge per area 3·sg/2, with the first plane fully and the second half charged, the two-plane voltage v1s + sg·k2/2 exceeds the voltage for uniform doping at the same charge by sg·d/(8·es). -/
theorem voltage_excess_at_half_charged_second_plane (ci es q n d k2 sg v1s : ℝ) (hci : 0 < ci) (hes : 0 < es) (hq : 0 < q) (hn : 0 < n)
    (hd : 0 < d) (ek2 : k2 = 1 / ci + 3 * d / (2 * es)) (esg : sg = q * n * d)
    (ev1s : v1s = sg / ci + sg * d / (2 * es)) :
    v1s + sg * k2 / 2 - (3 * sg / 2 / ci + (3 * sg / 2) ^ 2 / (2 * q * n * es)) = sg * d / (8 * es) := by
  subst ev1s esg ek2
  field_simp
  ring

end TwoPlaneModelOfDepletionIn
